import Mathlib

/-!
# Spin stiffness of bcc iron in a Ginzburg-Landau model

Ferromagnetic bcc iron is modelled by the Ginzburg-Landau energy density rm²/2 + um⁴/4 + cΣᵢ(∂ᵢm)²/2 − h·m for a three-component magnetisation m, with r < 0 and u, c > 0. Anisotropy and dipolar fields are omitted. In the theorems a2 = −r, cs = c, hf is the field strength, M the equilibrium magnetisation and cs·M² the spin stiffness. Transverse fluctuations of wavenumber q are classical and Gaussian, with t = k_BT. At zero field, a uniform twist has the angle per length k; for cs·k² < a2, its equilibrium squared amplitude is (a2 − cs·k²)/u. The inferred stiffness is proportional to dd·mm/s³, where dd is the spin-wave constant (the coefficient of q² in the spin-wave energy), mm the moment per atom and s the cubic cell edge. Finally, du is a shift of u.
-/

open Real

namespace SpinStiffnessOfBccIronIn

/-- The equipartition form t/(hf/M + cs·q²) of the transverse correlation function equals t·M²/(ρ_s·q² + M·hf), where ρ_s = cs·M² is the spin stiffness. -/
theorem transverse_correlation_in_terms_of_stiffness (M cs hf q t : ℝ) (hM : 0 < M) (hcs : 0 < cs) (hhf : 0 < hf) (hq : 0 < q) (ht : 0 < t) :
    t / (hf / M + cs * q ^ 2) = t * M ^ 2 / (cs * M ^ 2 * q ^ 2 + M * hf) := by
  field_simp
  ring

/-- At the squared amplitude A² = (a2 − cs·k²)/u, the energy density (−a2 + cs·k²)A²/2 + uA⁴/4 of a uniform twist with angle per length k equals −a2²/(4u) + cs·a2·k²/(2u) − cs²·k⁴/(4u). -/
theorem twist_energy_density_in_powers_of_twist_wavenumber (a2 u cs k : ℝ) (ha2 : 0 < a2) (hu : 0 < u) (hcs : 0 < cs) (hk : 0 < k) :
    ((-a2) + cs * k ^ 2) * ((a2 - cs * k ^ 2) / u) / 2 + u * ((a2 - cs * k ^ 2) / u) ^ 2 / 4 = (-a2 ^ 2) / (4 * u) + cs * a2 * k ^ 2 / (2 * u) - cs ^ 2 * k ^ 4 / (4 * u) := by
  field_simp
  ring

/-- At fixed spin-wave constant dd and moment per atom mm, the cell edge s times the derivative of log(dd·mm/s³) with respect to s equals −3. -/
theorem stiffness_log_derivative_in_cell_edge_eq_neg_three (s dd mm : ℝ) (hs : 0 < s) (hdd : 0 < dd) (hmm : 0 < mm) :
    s * deriv (fun s ↦ log (dd * mm / s ^ 3)) s = -3 := by
  have hder : HasDerivAt (fun s ↦ log (dd * mm / s ^ 3)) _ s :=
    ((hasDerivAt_const _ (dd * mm)).fun_div ((hasDerivAt_id' _).fun_pow 3) (by positivity)).log (by positivity)
  rw [hder.deriv]
  field_simp
  ring

/-- Replacing r = −a2 by r − du·M² and u by u + du at fixed M changes the inverse longitudinal susceptibility r + 3uM² by 2·du·M². -/
theorem inverse_longitudinal_susceptibility_change_under_parameter_shift (M a2 u du : ℝ) (hM : 0 < M) (ha2 : 0 < a2) (hu : 0 < u) :
    (-a2) - du * M ^ 2 + 3 * (u + du) * M ^ 2 - ((-a2) + 3 * u * M ^ 2) = 2 * du * M ^ 2 := by
  ring

end SpinStiffnessOfBccIronIn
